import Mathlib

/-!
# Alloy scattering of two-dimensional electrons: occupation variance, density of states and edge slopes

Electrons in the lowest subband of a semiconductor layer scatter from the random occupation of cation sites in MgZnO. Each site holds Mg with probability xx and Zn otherwise; the occupation number is 1 for Mg and 0 for Zn. The electrons move freely in the plane, in one parabolic valley of mass M, with in-plane kinetic energy En; hb is the reduced Planck constant.

Across the layer, the electron has the real envelope χ(z), where z is the distance from a hard wall at z = 0. Two envelopes are considered: the ground state of a deep well of width L, with χ² proportional to sin²(πz/L), and the Fang–Howard state, with χ² proportional to z² exp(−bz), where b is its decay parameter. Constant prefactors of χ⁴ are left out.
-/

open Real

namespace AlloyScatteringOfTwoDimensionalElectrons

/-- The mean square deviation of a site's occupation number from the Mg fraction xx is xx(1 − xx). -/
theorem site_occupation_variance (xx : ℝ) (hxx : 0 < xx) :
    xx * (1 - xx) ^ 2 + (1 - xx) * (0 - xx) ^ 2 = xx * (1 - xx) := by
  ring

/-- The number of states per area and spin up to the energy En, 2·M·En/hb² divided by 4π, has the derivative M/(2π·hb²) with respect to En. -/
theorem density_of_states_per_area_and_spin (M En hb : ℝ) (hM : 0 < M) (hEn : 0 < En) (hhb : 0 < hb) :
    deriv (fun En ↦ 2 * M * En / hb ^ 2 / (4 * π)) En = M / (2 * π * hb ^ 2) := by
  have hder : HasDerivAt (fun En ↦ 2 * M * En / hb ^ 2 / (4 * π)) _ En :=
    (((hasDerivAt_id' _).const_mul (2 * M)).div_const (hb ^ 2)).div_const (4 * π)
  rw [hder.deriv]
  ring

/-- For the ground state of a deep well, the slope of χ⁴ is zero at the wall z = 0. -/
theorem deep_well_fourth_power_slope_zero_at_wall (L : ℝ) (hL : 0 < L) :
    deriv (fun z ↦ (sin (π * z / L)) ^ 4) 0 = 0 := by
  have hder : HasDerivAt (fun z ↦ (sin (π * z / L)) ^ 4) _ 0 :=
    (((hasDerivAt_id' _).const_mul π).div_const L).sin.fun_pow 4
  rw [hder.deriv]
  norm_num

/-- For the Fang–Howard state, the slope of χ⁴ is zero at the wall z = 0. -/
theorem fang_howard_fourth_power_slope_zero_at_wall (b : ℝ) (hb : 0 < b) :
    deriv (fun z ↦ z ^ 4 * exp ((-2) * b * z)) 0 = 0 := by
  have hder : HasDerivAt (fun z ↦ z ^ 4 * exp ((-2) * b * z)) _ 0 :=
    ((hasDerivAt_id' _).fun_pow 4).fun_mul ((hasDerivAt_id' _).const_mul ((-2) * b)).exp
  rw [hder.deriv]
  ring

end AlloyScatteringOfTwoDimensionalElectrons
